import Mathlib

/-!
# Two algebraic steps in the Klein–Gordon Coulomb problem

A spinless particle of mass m and charge −e moves in the field of a fixed point charge Ze, with ħ = c = 1. At distance r its potential energy is V = −q/r, where q = Zα and α is the fine-structure constant. En is the energy including the rest energy, and l is the orbital angular momentum quantum number. For ψ = u(r)Y/r, with Y a spherical harmonic, the stationary Klein–Gordon equation becomes u″ = [m² + l(l+1)/r² − (En − V)²]u, where primes denote derivatives with respect to r. Bound states decay with the constant κ = √(m² − En²). Their quantization condition, taken as given here, is En·q/κ = nu, where nu = n_r + ½ + √((l+½)² − q²) and n_r = 0, 1, 2, …. Squaring it gives En² = m²/(1 + q²/nu²). In the theorems, all variables are positive real numbers.
-/

open Real

namespace TwoAlgebraicStepsInTheKlein

/-- The coefficient m² + l(l+1)/r² − (En + q/r)² of the radial equation equals the sum of the constant m² − En², the Coulomb term −2·En·q/r and the centrifugal term (l(l+1) − q²)/r². -/
theorem radial_coefficient_in_powers_of_inverse_r (r q En l m : ℝ) (hr : 0 < r) (hq : 0 < q) (hEn : 0 < En) (hl : 0 < l) (hm : 0 < m) :
    m ^ 2 + l * (l + 1) / r ^ 2 - (En + q / r) ^ 2 = m ^ 2 - En ^ 2 - 2 * En * q / r + (l * (l + 1) - q ^ 2) / r ^ 2 := by
  ring

/-- With the squared energy m²/(1 + q²/nu²) inserted for En², the squared decay constant m² − En² equals the square of m·q/√(nu² + q²). -/
theorem decay_constant_squared_at_quantized_energy (q nu m : ℝ) (hq : 0 < q) (hnu : 0 < nu) (hm : 0 < m) :
    m ^ 2 - m ^ 2 / (1 + q ^ 2 / nu ^ 2) = (m * q / √(nu ^ 2 + q ^ 2)) ^ 2 := by
  field_simp
  rw [Real.sq_sqrt (by positivity)]
  ring

end TwoAlgebraicStepsInTheKlein
